import Mathlib

/-!
# Phosphorus poisoning of silicon growth from silane

Silicon grows from silane while adsorbed phosphorus randomly blocks a fraction θ of N sites per area. Phosphine (flux F, sticking coefficient S) and silane each need two free neighbouring sites; hydrogen leaves at once, and phosphorus leaves only as P₂. The model assumes dθ/dt = 2k(b²(1−θ)² − θ²), with desorption rate constant k and b = √(SF/(2kN)), and G/G₀ = (1−θ)² for the growth rate relative to the clean surface.

In steady state, bs is b. For varying phosphine pressure ps, b = cs·√ps. For varying surface temperature T, b = cs·exp(Es/(2·Tq)), with a different constant cs, desorption activation energy Es and Tq = k_B·T. After an abrupt change of conditions, bs is the old b, bn and ks are the new b and k, ts is the elapsed time, x is the momentary θ, and w is u = θ/(1−θ).
-/

open Real

namespace PhosphorusPoisoningOfSiliconGrowthFrom

/-- For b > 0, the coverage θ = b/(1+b) satisfies the steady-state balance b²(1−θ)² = θ² between phosphorus adsorption and desorption. -/
theorem steady_coverage_balances_adsorption_and_desorption (bs : ℝ) (hbs : 0 < bs) :
    bs ^ 2 * (1 - bs / (1 + bs)) ^ 2 = (bs / (1 + bs)) ^ 2 := by
  field_simp
  ring

/-- For the steady relative growth rate G/G₀ = 1/(1+b)², the logarithmic slope b·∂ln(G/G₀)/∂b equals −2b/(1+b), which is −2θ. -/
theorem log_growth_rate_slope_in_log_b (bs : ℝ) (hbs : 0 < bs) :
    bs * deriv (fun bs ↦ log (1 / (1 + bs) ^ 2)) bs = (-2) * bs / (1 + bs) := by
  have hder : HasDerivAt (fun bs ↦ log (1 / (1 + bs) ^ 2)) _ bs :=
    ((hasDerivAt_const _ 1).fun_div (((hasDerivAt_id' _).const_add 1).fun_pow 2) (by positivity)).log (by positivity)
  rw [hder.deriv]
  field_simp
  ring

/-- With b = cs·√ps, the logarithmic slope of the steady relative growth rate with respect to phosphine pressure is −b/(1+b), which is −θ. -/
theorem log_growth_rate_slope_in_log_pressure_is_minus_coverage (ps cs : ℝ) (hps : 0 < ps) (hcs : 0 < cs) :
    ps * deriv (fun ps ↦ log (1 / (1 + cs * √ps) ^ 2)) ps = (-cs) * √ps / (1 + cs * √ps) := by
  have hder : HasDerivAt (fun ps ↦ log (1 / (1 + cs * √ps) ^ 2)) _ ps :=
    ((hasDerivAt_const _ 1).fun_div (((((hasDerivAt_id' _).sqrt (by positivity)).const_mul cs).const_add 1).fun_pow 2) (by positivity)).log (by positivity)
  rw [hder.deriv]
  field_simp
  rw [Real.sq_sqrt (by positivity)]
  ring

/-- With b = cs·exp(Es/(2·Tq)), the apparent activation energy Tq²·∂ln(G/G₀)/∂Tq of steady growth equals Es·b/(1+b), the desorption activation energy times the coverage. -/
theorem apparent_activation_energy_is_coverage_times_desorption_energy (cs Es Tq : ℝ) (hcs : 0 < cs) (hEs : 0 < Es) (hTq : 0 < Tq) :
    Tq ^ 2 * deriv (fun Tq ↦ log (1 / (1 + cs * exp (Es / (2 * Tq))) ^ 2)) Tq = Es * cs * exp (Es / (2 * Tq)) / (1 + cs * exp (Es / (2 * Tq))) := by
  have hder : HasDerivAt (fun Tq ↦ log (1 / (1 + cs * exp (Es / (2 * Tq))) ^ 2)) _ Tq :=
    ((hasDerivAt_const _ 1).fun_div (((((hasDerivAt_const _ Es).fun_div ((hasDerivAt_id' _).const_mul 2) (by positivity)).exp.const_mul cs).const_add 1).fun_pow 2) (by positivity)).log (by positivity)
  rw [hder.deriv]
  field_simp
  ring

/-- The steady fractional loss of growth rate, 1 − 1/(1+b)², equals (2b + b²)/(1+b)². -/
theorem fractional_loss_of_growth_rate (bs : ℝ) (hbs : 0 < bs) :
    1 - 1 / (1 + bs) ^ 2 = (2 * bs + bs ^ 2) / (1 + bs) ^ 2 := by
  field_simp
  ring

/-- For the ratio u = x/(1−x) of blocked to free sites, du/dx times the coverage rate 2·ks·(bn²(1−x)² − x²) equals 2·ks·(bn² − u²). -/
theorem rate_equation_for_blocked_to_free_ratio (bn ks x : ℝ) (hbn : 0 < bn) (hks : 0 < ks) (hx : 0 < x) (hne : 1 - x ≠ 0) :
    deriv (fun x ↦ x / (1 - x)) x * 2 * ks * (bn ^ 2 * (1 - x) ^ 2 - x ^ 2) = 2 * ks * (bn ^ 2 - (x / (1 - x)) ^ 2) := by
  have hder : HasDerivAt (fun x ↦ x / (1 - x)) _ x :=
    (hasDerivAt_id' _).fun_div ((hasDerivAt_id' _).const_sub 1) hne
  rw [hder.deriv]
  field_simp
  ring

/-- For bn > 0, the derivative of (w − bn)/(w + bn) with respect to w, multiplied by the rate of change 2·ks·(bn² − w²) of w, equals −4·ks·bn times (w − bn)/(w + bn). -/
theorem relaxation_variable_has_decay_rate_four_ks_bn (bn ks w : ℝ) (hbn : 0 < bn) (hks : 0 < ks) (hw : 0 < w) :
    deriv (fun w ↦ (w - bn) / (w + bn)) w * 2 * ks * (bn ^ 2 - w ^ 2) = (-4) * ks * bn * (w - bn) / (w + bn) := by
  have hder : HasDerivAt (fun w ↦ (w - bn) / (w + bn)) _ w :=
    ((hasDerivAt_id' _).sub_const bn).fun_div ((hasDerivAt_id' _).add_const bn) (by positivity)
  rw [hder.deriv]
  field_simp
  ring

/-- For ts > 0, the function u = 1/(1/bs + 2·ks·ts) has time derivative −2·ks·u², so it solves the rate equation for the ratio of blocked to free sites after the phosphine is removed. -/
theorem power_law_recovery_solves_rate_equation_without_phosphine (bs ks ts : ℝ) (hbs : 0 < bs) (hks : 0 < ks) (hts : 0 < ts) :
    deriv (fun ts ↦ 1 / (1 / bs + 2 * ks * ts)) ts = (-2) * ks * (1 / (1 / bs + 2 * ks * ts)) ^ 2 := by
  have hder : HasDerivAt (fun ts ↦ 1 / (1 / bs + 2 * ks * ts)) _ ts :=
    (hasDerivAt_const _ 1).fun_div (((hasDerivAt_id' _).const_mul (2 * ks)).const_add (1 / bs)) (by positivity)
  rw [hder.deriv]
  field_simp
  ring

end PhosphorusPoisoningOfSiliconGrowthFrom
